import Mathlib

/-!
# Stresses in a rotating disk and a long roller with a central bore

A thin disk or a long roller with a central bore spins about its axis at constant angular velocity w. The material is homogeneous, isotropic and linearly elastic, with density rho and Poisson ratio nu (0 < nu < 1/2). Strains are small, temperature is uniform, and the curved surfaces carry no traction. The disk is in plane stress; the roller, considered far from its ends, has uniform axial strain and no net axial force. Tension is positive.

The bore radius is a, the outer radius is b, and r is the distance from the axis. The elastic coefficient m equals nu for the disk and nu/(1 − nu) for the roller. The symbol gsum is the sum of the radial and hoop stresses in the roller at r.
-/

open Real

namespace StressesInARotatingDiskAnd

/-- At r = a, the hoop stress formula for the bored disk or roller gives rho·w²·((3 + m)·b² + (1 − m)·a²)/4. -/
theorem hoop_stress_at_bore (a b rho w m : ℝ) (ha : 0 < a) (hb : 0 < b) (hrho : 0 < rho) (hw : 0 < w) (hm : 0 < m) :
    (3 + m) * rho * w ^ 2 / 8 * (a ^ 2 + b ^ 2) - (-((3 + m) * rho * w ^ 2 / 8)) * a ^ 2 * b ^ 2 / a ^ 2 - (1 + 3 * m) * rho * w ^ 2 * a ^ 2 / 8 = rho * w ^ 2 * ((3 + m) * b ^ 2 + (1 - m) * a ^ 2) / 4 := by
  field_simp
  ring

/-- The axial stress in the roller, written as nu times the difference between gsum and its cross-sectional average rho·w²·(a² + b²)/2, equals nu·rho·w²·(a² + b² − 2r²)/(4(1 − nu)). -/
theorem roller_axial_stress_at_radius (r a b rho w nu gsum : ℝ) (hr : 0 < r) (ha : 0 < a) (hb : 0 < b) (hrho : 0 < rho)
    (hw : 0 < w) (hnu : 0 < nu) (hne : 1 - nu ≠ 0) (hne1 : 4 * (1 - nu) ≠ 0)
    (egsum : gsum = (3 + nu / (1 - nu)) * rho * w ^ 2 / 8 * (a ^ 2 + b ^ 2) + (-((3 + nu / (1 - nu)) * rho * w ^ 2 / 8)) * a ^ 2 * b ^ 2 / r ^ 2 - (3 + nu / (1 - nu)) * rho * w ^ 2 * r ^ 2 / 8 + ((3 + nu / (1 - nu)) * rho * w ^ 2 / 8 * (a ^ 2 + b ^ 2) - (-((3 + nu / (1 - nu)) * rho * w ^ 2 / 8)) * a ^ 2 * b ^ 2 / r ^ 2 - (1 + 3 * (nu / (1 - nu))) * rho * w ^ 2 * r ^ 2 / 8)) :
    nu * gsum - nu * rho * w ^ 2 * (a ^ 2 + b ^ 2) / 2 = nu * rho * w ^ 2 * (a ^ 2 + b ^ 2 - 2 * r ^ 2) / (4 * (1 - nu)) := by
  subst egsum
  field_simp
  ring

/-- For the long roller, the hoop stress formula at r = a gives rho·w²·((3 − 2nu)·b² + (1 − 2nu)·a²)/(4(1 − nu)). -/
theorem roller_hoop_stress_at_bore (a b rho w nu : ℝ) (ha : 0 < a) (hb : 0 < b) (hrho : 0 < rho) (hw : 0 < w) (hnu : 0 < nu)
    (hne : 1 - nu ≠ 0) (hne1 : 4 * (1 - nu) ≠ 0) :
    (3 + nu / (1 - nu)) * rho * w ^ 2 / 8 * (a ^ 2 + b ^ 2) - (-((3 + nu / (1 - nu)) * rho * w ^ 2 / 8)) * a ^ 2 * b ^ 2 / a ^ 2 - (1 + 3 * (nu / (1 - nu))) * rho * w ^ 2 * a ^ 2 / 8 = rho * w ^ 2 * ((3 - 2 * nu) * b ^ 2 + (1 - 2 * nu) * a ^ 2) / (4 * (1 - nu)) := by
  field_simp
  ring

end StressesInARotatingDiskAnd
